import Mathlib

/-!
# Hydrogen peroxide as oxidant in wafer polishing: electron capacity and plug flow

A metal-covered wafer is polished with a slurry containing hydrogen peroxide. On reduction to water, H₂O₂ accepts two electrons and O₂ accepts four. A fraction x of the peroxide decomposes by 2 H₂O₂ → 2 H₂O + O₂ before meeting the metal. A share g of this oxygen escapes, and the rest remains available as oxidant.

In a steady plug-flow model, the delivered slurry passes over the wafer face without mixing along its path. Here q is the delivered volume flow (the slurry flow times the delivered fraction), s is the wafer area swept so far, and c0 is the peroxide concentration at entry. The surface consumes the amount k1·c of peroxide per area and time, where c is the local concentration and k1 is a positive surface rate constant. The balance over a strip is q·dc/ds = −k1·c.
-/

open Real

namespace HydrogenPeroxideAsOxidantInWafer

/-- The electron capacities of the intact peroxide, 2(1 − x), and of the retained oxygen, 4(x/2)(1 − g), add up to 2(1 − gx) per molecule of peroxide fed. -/
theorem electron_capacity_with_oxygen_escape (x g : ℝ) (hx : 0 < x) (hg : 0 < g) :
    2 * (1 - x) + 4 * (x / 2) * (1 - g) = 2 * (1 - g * x) := by
  ring

/-- The peroxide concentration c(s) = c0·exp(−k1·s/q) satisfies the plug-flow balance q·dc/ds = −k1·c at every swept area s > 0. -/
theorem exponential_profile_satisfies_plug_flow_balance (s k1 q c0 : ℝ) (hs : 0 < s) (hk1 : 0 < k1) (hq : 0 < q) (hc0 : 0 < c0) :
    q * deriv (fun s ↦ c0 * exp ((-k1) * s / q)) s = (-k1) * c0 * exp ((-k1) * s / q) := by
  have hder : HasDerivAt (fun s ↦ c0 * exp ((-k1) * s / q)) _ s :=
    (((hasDerivAt_id' _).const_mul (-k1)).div_const q).exp.const_mul c0
  rw [hder.deriv]
  field_simp

end HydrogenPeroxideAsOxidantInWafer
